import Mathlib

/-!
# Charge and energy of an adatom on a metal surface

An adatom exchanges electrons with a metal, a perfect conductor at zero potential that fills the half-space z < 0. The adatom is a point charge Q at the height s above the surface plane z = 0; rho is the lateral distance from the surface normal through it, and ep is the vacuum permittivity. The free atom has the first ionisation energy Ii and the electron affinity Aa. Its energy is X·q + Nh·q² at the charge number q (the charge in units of the elementary charge e), with X = (Ii + Aa)/2 and Nh = (Ii − Aa)/2. The metal has the work function Wm and contributes −Wm·q. The image attraction contributes −k·q², with k = e²/(16π·ep·s). The charge number at which the total energy is stationary is qsym.
-/

open Real

namespace ChargeAndEnergyOfAnAdatom

/-- At the charge number 1, the parabola for the energy of the free atom takes the value of the ionisation energy Ii. -/
theorem atom_energy_at_charge_one_eq_ionisation_energy (Ii Aa : ℝ) (hIi : 0 < Ii) (hAa : 0 < Aa) :
    (Ii + Aa) / 2 * 1 + (Ii - Aa) / 2 * 1 ^ 2 = Ii := by
  ring

/-- At the charge number −1, the parabola for the energy of the free atom takes the value −Aa, the negative of the electron affinity. -/
theorem atom_energy_at_charge_minus_one_eq_neg_affinity (Ii Aa : ℝ) (hIi : 0 < Ii) (hAa : 0 < Aa) :
    (Ii + Aa) / 2 * (-1) + (Ii - Aa) / 2 * (-1) ^ 2 = -Aa := by
  ring

/-- For the potential of a positive point charge Q and its image charge, −ep times the derivative with respect to z at z = 0 equals −Q·s/(2π(rho² + s²)^(3/2)). This is the surface charge density induced on the metal at the lateral distance rho. -/
theorem induced_surface_charge_density_from_potential (rho s ep Q : ℝ) (hrho : 0 < rho) (hs : 0 < s) (hep : 0 < ep) (hQ : 0 < Q)
    (hne : √(rho ^ 2 + (0 - s) ^ 2) ≠ 0) (hne1 : √(rho ^ 2 + (0 + s) ^ 2) ≠ 0) :
    (-ep) * deriv (fun z ↦ Q / (4 * π * ep) * (1 / √(rho ^ 2 + (z - s) ^ 2) - 1 / √(rho ^ 2 + (z + s) ^ 2))) 0 = (-Q) * s / (2 * π * (√(rho ^ 2 + s ^ 2)) ^ 3) := by
  have hder : HasDerivAt (fun z ↦ Q / (4 * π * ep) * (1 / √(rho ^ 2 + (z - s) ^ 2) - 1 / √(rho ^ 2 + (z + s) ^ 2))) _ 0 :=
    (((hasDerivAt_const _ 1).fun_div (((((hasDerivAt_id' _).sub_const s).fun_pow 2).const_add (rho ^ 2)).sqrt (by positivity)) (by positivity)).fun_sub ((hasDerivAt_const _ 1).fun_div (((((hasDerivAt_id' _).add_const s).fun_pow 2).const_add (rho ^ 2)).sqrt (by positivity)) (by positivity))).const_mul (Q / (4 * π * ep))
  rw [hder.deriv]
  field_simp
  ring

/-- At the charge number qsym = (Wm − X)/(2Nh − 2k), the total energy of adatom and metal equals −(Wm − X)²/(2(2Nh − 2k)), provided that 2Nh − 2k is not zero. -/
theorem total_energy_at_stationary_charge (X Wm Nh k qsym : ℝ) (hNh : 0 < Nh) (hk : 0 < k) (hne : 2 * Nh - 2 * k ≠ 0)
    (hne1 : 2 * (2 * Nh - 2 * k) ≠ 0) (eqsym : qsym = (Wm - X) / (2 * Nh - 2 * k)) :
    (X - Wm) * qsym + Nh * qsym ^ 2 - k * qsym ^ 2 = (-(Wm - X) ^ 2) / (2 * (2 * Nh - 2 * k)) := by
  subst eqsym
  grind

end ChargeAndEnergyOfAnAdatom
